import Mathlib

/-!
# Threshold voltage and temperature for a grain barrier in a polysilicon channel

A grain barrier of height Eb limits the electron current in a polysilicon channel: I = I0 exp(−Eb/kT), with I0 constant and Eb set by the gate voltage Vg alone. At the threshold voltage, I equals a fixed sensing current Ic < I0.

In stretched_flux_density, y is the kinetic energy of the motion toward the barrier, and t and s are the thermal energies kT₁ and kT₂. The arriving Maxwell–Boltzmann flux, normalised to one, has the density exp(−y/t)/t in y at T₁.

In the two theorems on the reciprocal barrier, Eb = a/(Vg − p) for Vg > p, t is the temperature T, b is Boltzmann's constant k, and l = ln(I0/Ic). The threshold voltage is p + a/(b·t·l).

In gate_voltage_per_decade_linear_barrier, Eb = z(p − x) for x < p, x is Vg, z is −dEb/dVg, p is the gate voltage of zero barrier, and t is kT. Here ln(I/I0) = −z(p − x)/t.
-/

open Real

namespace ThresholdVoltageAndTemperatureForA

/-- Stretching the energy axis of the arriving flux's density at T₁ by the factor T₂/T₁ gives the density at T₂. -/
theorem stretched_flux_density (y t s : ℝ) (hy : 0 < y) (ht : 0 < t) (hs : 0 < s) :
    t / s * exp ((-(y * t / s)) / t) / t = exp ((-y) / s) / s := by
  field_simp

/-- For the reciprocal barrier, the derivative of the threshold voltage with respect to temperature is −k ln(I0/Ic) divided by (kT ln(I0/Ic))²/a, the magnitude of the barrier's slope at threshold. -/
theorem reciprocal_barrier_threshold_deriv_eq_neg_div_slope (t b a l p : ℝ) (ht : 0 < t) (hb : 0 < b) (ha : 0 < a) (hl : 0 < l) (hp : 0 < p) :
    deriv (fun t ↦ p + a / (b * t * l)) t = (-b) * l / ((b * t * l) ^ 2 / a) := by
  have hder : HasDerivAt (fun t ↦ p + a / (b * t * l)) _ t :=
    ((hasDerivAt_const _ a).fun_div (((hasDerivAt_id' _).const_mul b).mul_const l) (by positivity)).const_add p
  rw [hder.deriv]
  field_simp
  ring

/-- For the reciprocal barrier, the derivative of the threshold voltage with respect to temperature is −a/(kT² ln(I0/Ic)). -/
theorem reciprocal_barrier_threshold_deriv_closed_form (t b a l p : ℝ) (ht : 0 < t) (hb : 0 < b) (ha : 0 < a) (hl : 0 < l) (hp : 0 < p) :
    deriv (fun t ↦ p + a / (b * t * l)) t = (-a) / (b * t ^ 2 * l) := by
  have hder : HasDerivAt (fun t ↦ p + a / (b * t * l)) _ t :=
    ((hasDerivAt_const _ a).fun_div (((hasDerivAt_id' _).const_mul b).mul_const l) (by positivity)).const_add p
  rw [hder.deriv]
  field_simp
  ring

/-- For the linear barrier, ln 10 divided by the derivative of ln(I/I0) with respect to gate voltage, which is the gate voltage per decade of current, equals ln(10)·kT/z. -/
theorem gate_voltage_per_decade_linear_barrier (x t p z : ℝ) (hx : 0 < x) (ht : 0 < t) (hp : 0 < p) (hz : 0 < z)
    (hne : deriv (fun x ↦ (-z) * (p - x) / t) x ≠ 0) :
    log 10 / deriv (fun x ↦ (-z) * (p - x) / t) x = log 10 * t / z := by
  have hder : HasDerivAt (fun x ↦ (-z) * (p - x) / t) _ x :=
    (((hasDerivAt_id' _).const_sub p).const_mul (-z)).div_const t
  rw [hder.deriv]
  field_simp

end ThresholdVoltageAndTemperatureForA
